import Mathlib

/-!
# Névot–Croce and Debye–Waller roughness factors: two algebraic steps

A scalar X-ray or neutron wave reflects from a uniform medium whose surface has Gaussian roughness of rms height σ. Above the critical angle, the normal wave numbers ka in vacuum and kb in the medium are real and positive, and ka² − kb² = k_c², the squared critical wave number. Roughness multiplies the Fresnel reflection amplitude by exp(−2·ka·kb·σ²) for short correlation lengths (Névot–Croce) and by exp(−2·ka²·σ²) for long ones (Debye–Waller). For any correlation length, under the Rayleigh hypothesis and through order σ², the factor is 1 − 2·ka·σ²·(kb + D). Here D is the difference between the vacuum and medium normal wave numbers of the scattered waves, averaged over the roughness spectrum. The symbol Dr denotes the dimensionless weight D/(ka − kb). This weight is complex in general, but is taken real and positive here.
-/

open Real

namespace NVotCroceAndDebyeWaller

/-- For positive ka and kb, the coefficient 4·ka·(ka − kb) of σ² in the exponent of the ratio of Névot–Croce to Debye–Waller reflectivity equals 4·k_c²·ka/(ka + kb), with k_c² written as ka² − kb². -/
theorem reflectivity_ratio_exponent_above_critical_angle (ka kb : ℝ) (hka : 0 < ka) (hkb : 0 < kb) :
    4 * ka * (ka - kb) = 4 * (ka ^ 2 - kb ^ 2) * ka / (ka + kb) := by
  field_simp
  ring

/-- For positive ka, kb and Dr, the wave number kb + D in the second-order reflection factor, with D = Dr·(ka − kb), equals the combination of the Névot–Croce value kb with weight 1 − Dr and the Debye–Waller value ka with weight Dr. -/
theorem roughness_wave_number_as_weighted_combination (ka kb Dr : ℝ) (hka : 0 < ka) (hkb : 0 < kb) (hDr : 0 < Dr) :
    kb + Dr * (ka - kb) = (1 - Dr) * kb + Dr * ka := by
  ring

end NVotCroceAndDebyeWaller
